import Mathlib

/-!
# Gordon–Kim interaction of two exponential electron clouds: identities for the Coulomb and overlap integrals

In the Gordon–Kim model, two closed-shell atoms or ions, with cores a distance R apart, keep frozen electron densities, here proportional to exp(−a·r1) and exp(−b·r2); r1 and r2 are a point's distances from the cores (atomic units). A unit-charge cloud with decay constant a has the Fourier transform a⁴/(k²+a²)² at wave number k.

The local kinetic and exchange energies integrate the summed density to the powers p = 5/3 and 4/3 respectively, with volume element proportional to r1·r2 dr1 dr2. Coordinates xi and w are defined by r1 = xi + w/a and r2 = R − xi + w/b. The integral of r1·r2·exp(−pw) from w to infinity at fixed xi is taken as given: H(xi,w) = exp(−pw)[r1·r2/p + (r1/b + r2/a)/p² + 2/(abp³)]. For like fragments (b = a), s = aR/2 and t = s − a·xi. All theorems assume positive variables.
-/

open Real

namespace GordonKimInteractionOfTwoExponential

/-- For two unit clouds with the same decay constant a, the product of their Fourier transforms divided by k² equals 1/k² minus the four terms a^(2j−2)/(k² + a²)^j with j = 1, 2, 3, 4. -/
theorem like_clouds_coulomb_partial_fractions (a k : ℝ) (ha : 0 < a) (hk : 0 < k) :
    a ^ 8 / (k ^ 2 * (k ^ 2 + a ^ 2) ^ 4) = 1 / k ^ 2 - 1 / (k ^ 2 + a ^ 2) - a ^ 2 / (k ^ 2 + a ^ 2) ^ 2 - a ^ 4 / (k ^ 2 + a ^ 2) ^ 3 - a ^ 6 / (k ^ 2 + a ^ 2) ^ 4 := by
  field_simp
  ring

/-- The Jacobian determinant of the distances (r1, r2) with respect to the coordinates (xi, w) is 1/a + 1/b. -/
theorem overlap_coordinates_jacobian (a b R w xi : ℝ) (ha : 0 < a) (hb : 0 < b) (hR : 0 < R) (hw : 0 < w) (hxi : 0 < xi) :
    deriv (fun xi ↦ xi + w / a) xi * deriv (fun w ↦ R - xi + w / b) w - deriv (fun w ↦ xi + w / a) w * deriv (fun xi ↦ R - xi + w / b) xi = 1 / a + 1 / b := by
  have hder1 : HasDerivAt (fun xi ↦ xi + w / a) _ xi :=
    (hasDerivAt_id' _).add_const (w / a)
  have hder2 : HasDerivAt (fun w ↦ R - xi + w / b) _ w :=
    ((hasDerivAt_id' _).div_const b).const_add (R - xi)
  have hder3 : HasDerivAt (fun w ↦ xi + w / a) _ w :=
    ((hasDerivAt_id' _).div_const a).const_add xi
  have hder4 : HasDerivAt (fun xi ↦ R - xi + w / b) _ xi :=
    ((hasDerivAt_id' _).const_sub R).add_const (w / b)
  rw [hder1.deriv, hder2.deriv, hder3.deriv, hder4.deriv]
  ring

/-- In the coordinates xi and w, the difference r2 − r1 of a point's distances from the two cores is R − 2·xi + w(1/b − 1/a). -/
theorem core_distance_difference_in_overlap_coordinates (a b R w xi r1 r2 : ℝ) (ha : 0 < a) (hb : 0 < b) (hR : 0 < R) (hw : 0 < w) (hxi : 0 < xi)
    (er1 : r1 = xi + w / a) (er2 : r2 = R - xi + w / b) :
    r2 - r1 = R - 2 * xi + w * (1 / b - 1 / a) := by
  subst er2 er1
  ring

/-- For like fragments, with R = 2s/a and xi = (s − t)/a, the expression H(xi,w) at w = 0 equals (s² − t² + 2s/p + 2/p²)/(pa²). -/
theorem like_fragments_overlap_weight_at_w_zero (a t s p : ℝ) (ha : 0 < a) (ht : 0 < t) (hs : 0 < s) (hp : 0 < p) :
    exp ((-p) * 0) * (((s - t) / a + 0 / a) * (2 * s / a - (s - t) / a + 0 / a) / p + (((s - t) / a + 0 / a) / a + (2 * s / a - (s - t) / a + 0 / a) / a) / p ^ 2 + 2 / (a * a * p ^ 3)) = (s ^ 2 - t ^ 2 + 2 * s / p + 2 / p ^ 2) / (p * a ^ 2) := by
  simp
  ring

end GordonKimInteractionOfTwoExponential
